import Mathlib

/-!
# Fermi hole of an ideal Fermi gas: shape function and structure factor

Consider the ground state of a uniform, three-dimensional gas of non-interacting fermions in the thermodynamic limit. Each internal state fills a Fermi sphere of radius k_F. For two atoms in the same internal state at distance r, the pair distribution function is 1 − f(u)², where u = k_F r and f(u) = 3(sin u − u cos u)/u³ is the one-body density matrix divided by the density of that internal state.

For a density wave of wave number q > 0, put z = q/k_F. The static structure factor is S = 1 − w, where w is the fraction of the Fermi sphere that overlaps a copy displaced by q. For z ≤ 2 this fraction is w = 1 − 3y/2 + y³/2, with y = q/(2k_F) = z/2. These expressions for f, S and w are taken as premises.
-/

open Real

namespace FermiHoleOfAnIdealFermi

/-- For u > 0, the derivative with respect to u of the normalised one-body density matrix f(u) = 3(sin u − u cos u)/u³ is 3((u² − 3) sin u + 3u cos u)/u⁴. -/
theorem deriv_normalised_density_matrix (u : ℝ) (hu : 0 < u) :
    deriv (fun u ↦ 3 * (sin u - u * cos u) / u ^ 3) u = 3 * ((u ^ 2 - 3) * sin u + 3 * u * cos u) / u ^ 4 := by
  have hder : HasDerivAt (fun u ↦ 3 * (sin u - u * cos u) / u ^ 3) _ u :=
    (((hasDerivAt_id' _).sin.fun_sub ((hasDerivAt_id' _).fun_mul (hasDerivAt_id' _).cos)).const_mul 3).fun_div ((hasDerivAt_id' _).fun_pow 3) (by positivity)
  rw [hder.deriv]
  field_simp
  ring

/-- With the overlap polynomial w = 1 − 3y/2 + y³/2 evaluated at y = z/2, the expression 1 − w equals 3z/4 − z³/16. For 0 < z ≤ 2 this expression is the static structure factor. -/
theorem one_sub_overlap_fraction_eq_cubic (z : ℝ) (hz : 0 < z) :
    1 - (1 - 3 * (z / 2) / 2 + (z / 2) ^ 3 / 2) = 3 * z / 4 - z ^ 3 / 16 := by
  ring

end FermiHoleOfAnIdealFermi
